import Mathlib

/-!
# Steady state and delay of a transistor channel with velocity saturation

A saturated n-channel transistor (length L, gate overdrive V_ov, low-field mobility μ) carries a drift current with electron speed μE/(1+μE/v_s) in the field E; electrons exit at speed v_s. Charge is scaled by its steady source value, current by g₀V_ov, with g₀ the constant-mobility transconductance.

Both es and ee denote ε = μV_ov/(v_s·L); et and ne denote the steady drain-end charge η; Js is the steady current J₀. xi is ξ, the distance from the drain end divided by L; sg is √ξ; zx and zs denote the steady charge z. trel is τ/τ₀, the transadmittance delay over its constant-mobility value τ₀ = 4/(15ω₀), where ω₀ = μV_ov/L². wgt is the drain's share w of the local charge. At angular frequency ω the small-signal current obeys d²δJ/dz² = 4ΛzδJ, with Λ = jω/(4ω₀J₀²).
-/

open Real

namespace SteadyStateAndDelayOfA

/-- With ε = 2η/(1−η)², the steady-current expression (1−η²)/(2[1+ε(1−η)]) equals the saturation current J₀ = (1−η)²/2. -/
theorem steady_current_at_saturation (et Js es : ℝ) (het : 0 < et) (hne : (1 - et) ^ 2 ≠ 0)
    (hne1 : 2 * (1 + es * (1 - et)) ≠ 0) (eJs : Js = (1 - et) ^ 2 / 2)
    (ees : es = 2 * et / (1 - et) ^ 2) :
    (1 - et ^ 2) / (2 * (1 + es * (1 - et))) = Js := by
  subst ees eJs
  grind

/-- The values J₀ = (1−η)²/2 and ε = 2η/(1−η)² satisfy the saturation condition εJ₀ = η. -/
theorem saturation_condition_holds (et Js es : ℝ) (het : 0 < et) (hne : (1 - et) ^ 2 ≠ 0) (eJs : Js = (1 - et) ^ 2 / 2)
    (ees : es = 2 * et / (1 - et) ^ 2) :
    es * Js = et := by
  subst ees eJs
  grind

/-- With J₀ = (1−η)²/2, the charge profile z = η + (1−η)√ξ satisfies the steady-state equation dz/dξ = J₀/(z−η) wherever ξ > 0 and z ≠ η. -/
theorem steady_charge_profile_slope (xi et Js zx : ℝ) (hxi : 0 < xi) (het : 0 < et) (hne : zx - et ≠ 0)
    (eJs : Js = (1 - et) ^ 2 / 2) (ezx : zx = et + (1 - et) * √xi) :
    deriv (fun xi ↦ et + (1 - et) * √xi) xi = Js / (zx - et) := by
  subst ezx eJs
  have hder : HasDerivAt (fun xi ↦ et + (1 - et) * √xi) _ xi :=
    (((hasDerivAt_id' _).sqrt (by positivity)).const_mul (1 - et)).const_add et
  rw [hder.deriv]
  field_simp
  ring

/-- For ε > 0, the drain-end charge η = (√(1+2ε) − 1)/(√(1+2ε) + 1) satisfies 2η/(1−η)² = ε. -/
theorem drain_end_charge_solves_saturation_relation (ee ne : ℝ) (hee : 0 < ee) (hne : (1 - ne) ^ 2 ≠ 0)
    (ene : ne = (√(1 + 2 * ee) - 1) / (√(1 + 2 * ee) + 1)) :
    2 * ne / (1 - ne) ^ 2 = ee := by
  subst ene
  grind

/-- For J₀ = (1−η)²/2, the factor 1/(4J₀²) in the coefficient Λ of the small-signal equation equals 1/(1−η)⁴. -/
theorem airy_coefficient_in_terms_of_drain_end_charge (et Js : ℝ) (het : 0 < et) (hne : 4 * Js ^ 2 ≠ 0) (hne1 : (1 - et) ^ 4 ≠ 0)
    (eJs : Js = (1 - et) ^ 2 / 2) :
    1 / (4 * Js ^ 2) = 1 / (1 - et) ^ 4 := by
  subst eJs
  ring

/-- The polynomial 1 − 5η² + 5η³ − η⁵, which multiplies 4Λ/15 in the low-frequency expansion of the transadmittance's denominator, factors as (1−η)³(1+3η+η²). -/
theorem delay_polynomial_factorization (et : ℝ) (het : 0 < et) :
    1 - 5 * et ^ 2 + 5 * et ^ 3 - et ^ 5 = (1 - et) ^ 3 * (1 + 3 * et + et ^ 2) := by
  ring

/-- Given τ/τ₀ = (1+3η+η²)/((1−η)²(1+η)) and ε = 2η/(1−η)², the scaled added delay ω₀(τ−τ₀) = (4/15)(τ/τ₀ − 1) equals ε[8/15 − (2/15)η(2+η)/(1+η)]. -/
theorem added_delay_closed_form (et es trel : ℝ) (het : 0 < et) (hne : (1 - et) ^ 2 ≠ 0)
    (hne1 : (1 - et) ^ 2 * (1 + et) ≠ 0) (ees : es = 2 * et / (1 - et) ^ 2)
    (etrel : trel = (1 + 3 * et + et ^ 2) / ((1 - et) ^ 2 * (1 + et))) :
    4 / 15 * (trel - 1) = es * (8 / 15 - 2 / 15 * et * (2 + et) / (1 + et)) := by
  subst etrel ees
  grind

/-- The fraction η(2+η)/(1+η) in the added delay equals 1 + η − 1/(1+η). -/
theorem added_delay_fraction_decomposition (et : ℝ) (het : 0 < et) :
    et * (2 + et) / (1 + et) = 1 + et - 1 / (1 + et) := by
  field_simp
  ring

/-- On the steady profile z = η + (1−η)√ξ, the drain's weight w = (1−z²)/(1−η²) equals the linear weight 1 − ξ minus the term (2η/(1+η))√ξ(1−√ξ). -/
theorem drain_charge_weight_along_channel (sg et zs wgt : ℝ) (hsg : 0 < sg) (het : 0 < et) (hne : 1 - et ^ 2 ≠ 0)
    (ezs : zs = et + (1 - et) * sg) (ewgt : wgt = (1 - zs ^ 2) / (1 - et ^ 2)) :
    wgt = 1 - sg ^ 2 - 2 * et / (1 + et) * sg * (1 - sg) := by
  subst ewgt ezs
  field_simp
  ring

/-- For J₀ = (1−η)²/2, the coefficient 2J₀(1−η)/(1−η²) of the undelayed term in the small-signal drain current equals (1−η)²/(1+η), the expression for the transconductance in units of g₀. -/
theorem undelayed_drain_current_coefficient (et Js : ℝ) (het : 0 < et) (hne : 1 - et ^ 2 ≠ 0) (eJs : Js = (1 - et) ^ 2 / 2) :
    2 * Js * (1 - et) / (1 - et ^ 2) = (1 - et) ^ 2 / (1 + et) := by
  subst eJs
  field_simp
  ring

end SteadyStateAndDelayOfA
